import Mathlib

/-!
# Multipole expansion: traceless component count and axial field-gradient coefficient

Static charges in vacuum lie within a sphere about the origin. Outside it, their potential is a sum over traceless symmetric moment tensors ξ of rank n. In the theorems n is a real variable standing for this rank.

In three dimensions, a symmetric rank-n tensor splits uniquely into a traceless part and the symmetrised product of a Kronecker δ with a symmetric tensor of rank n−2.

At distance R in the unit direction u, the rank-n term of the field gradient ∇_α E_β is −N_αβ/(4πε₀Rⁿ⁺³), where

N_αβ = n(n−1)W_αβ − (2n+1)(nV_α u_β + nV_β u_α + Sδ_αβ) + (2n+1)(2n+3)S u_α u_β.

Here S, V and W are ξ contracted with u on n, n−1 and n−2 indices. On the positive z axis, u_z = 1, and S, V_z and W_zz equal the component of ξ with all indices z.
-/

open Real

namespace MultipoleExpansionTracelessComponentCountAnd

/-- The number (n+1)(n+2)/2 of independent components of a symmetric rank-n tensor, minus the number n(n−1)/2 for its Kronecker δ part, equals 2n+1, the number left for the traceless part. -/
theorem traceless_component_count (n : ℝ) :
    (n + 1) * (n + 2) / 2 - n * (n - 1) / 2 = 2 * n + 1 := by
  ring

/-- On the positive z axis, the three coefficients n(n−1), −(2n+1)² and (2n+1)(2n+3) in the numerator N_zz of the rank-n field gradient add up to (n+1)(n+2). -/
theorem axial_field_gradient_coefficient (n : ℝ) :
    n * (n - 1) - (2 * n + 1) * (2 * n + 1) + (2 * n + 1) * (2 * n + 3) = (n + 1) * (n + 2) := by
  ring

end MultipoleExpansionTracelessComponentCountAnd
